import Mathlib

/-!
# Diffusion and surface loss of H atoms etching a carbon film

Dilute H atoms diffuse steadily through H₂ at rest toward a carbon film at z = 0; z points into the gas. Collisions relax their distribution f in the z-velocity w at frequency fr toward nφ, where n is their density and φ the normalized Maxwellian with standard deviation sig = √(k_BT/m). The profile is n = nn + a·z, with surface density nn and slope a = dn/dz.

G is the net flux toward the film, vv the mean thermal speed, and gs the loss probability per impact. Keeping the gas-phase form of f down to the surface gives the incident flux nn·vv/4 + G/2. A resistance is a density, or density drop, divided by the net flux. Ds is the diffusion coefficient and Ls the distance from the film at which the density is held fixed. With recombination, gq is the total loss probability, etching plus recombination.
-/

open Real

namespace DiffusionAndSurfaceLossOfH

/-- For the linear density profile n = nn + a·z, the distribution f = φ·(n − w·a/fr) satisfies the steady kinetic equation w·∂f/∂z = −fr·(f − nφ). -/
theorem linear_profile_solves_kinetic_equation (w z sig fr nn a : ℝ) (hz : 0 < z) (hsig : 0 < sig) (hfr : 0 < fr) (hnn : 0 < nn)
    (ha : 0 < a) :
    w * deriv (fun z ↦ exp ((-w ^ 2) / (2 * sig ^ 2)) / (√(2 * π) * sig) * (nn + a * z - w * a / fr)) z = (-fr) * (exp ((-w ^ 2) / (2 * sig ^ 2)) / (√(2 * π) * sig) * (nn + a * z - w * a / fr) - (nn + a * z) * exp ((-w ^ 2) / (2 * sig ^ 2)) / (√(2 * π) * sig)) := by
  have hder : HasDerivAt (fun z ↦ exp ((-w ^ 2) / (2 * sig ^ 2)) / (√(2 * π) * sig) * (nn + a * z - w * a / fr)) _ z :=
    ((((hasDerivAt_id' _).const_mul a).const_add nn).sub_const (w * a / fr)).const_mul (exp ((-w ^ 2) / (2 * sig ^ 2)) / (√(2 * π) * sig))
  rw [hder.deriv]
  field_simp
  ring

/-- With the surface density 4(1 − gs/2)·G/(gs·vv), the loss probability gs times the incident flux equals the net flux G. -/
theorem surface_density_satisfies_loss_balance (G vv gs : ℝ) (hG : 0 < G) (hvv : 0 < vv) (hgs : 0 < gs) :
    gs * (4 * (1 - gs / 2) * G / (gs * vv) * vv / 4 + G / 2) = G := by
  field_simp
  ring

/-- The surface resistance 4(1 − gs/2)/(gs·vv) equals 4/(gs·vv) − 2/vv. -/
theorem surface_resistance_as_difference (vv gs : ℝ) (hvv : 0 < vv) (hgs : 0 < gs) :
    4 * (1 - gs / 2) / (gs * vv) = 4 / (gs * vv) - 2 / vv := by
  field_simp
  ring

/-- The total loss probability gq times the sum of the diffusion resistance Ls/Ds and the surface resistance 4(1 − gq/2)/(gq·vv) equals 4/vv + gq·(Ls/Ds − 2/vv). -/
theorem loss_probability_times_total_resistance (vv Ls Ds gq : ℝ) (hvv : 0 < vv) (hLs : 0 < Ls) (hDs : 0 < Ds) (hgq : 0 < gq) :
    gq * (Ls / Ds + 4 * (1 - gq / 2) / (gq * vv)) = 4 / vv + gq * (Ls / Ds - 2 / vv) := by
  field_simp
  ring

end DiffusionAndSurfaceLossOfH
